import Mathlib

/-!
# Occupancy of a carbon level in GaN under light

A carbon level in the depletion layer of a reverse-biased GaN diode is illuminated. Light lifts electrons from the level to the conduction band and from the valence band into empty levels. Thermal hole emission also fills the level. Emitted carriers are swept out and none are captured.

The photon flux is ph, and the optical cross sections are sna for electron emission and spa for hole emission. The thermal hole emission rate is gth. The fraction of levels occupied by an electron is f0 at the start of illumination and ft after the time tim; its steady value is fi. The relaxation rate is Gam = ph · (sna + spa) + gth.

Without thermal emission, the steady fraction of empty levels is sna / (sna + spa). The factor kf multiplies sna at fixed spa.
-/

open Real

namespace OccupancyOfACarbonLevelIn

/-- An occupancy that relaxes exponentially from f0 towards fi at the rate Gam satisfies the rate equation for optical electron emission and for filling by optical and thermal hole emission. -/
theorem exponential_occupancy_satisfies_rate_equation (ph sna spa gth tim f0 Gam fi ft : ℝ) (hph : 0 < ph) (hsna : 0 < sna) (hspa : 0 < spa)
    (hgth : 0 < gth) (htim : 0 < tim) (hf0 : 0 < f0) (eGam : Gam = ph * (sna + spa) + gth)
    (efi : fi = (ph * spa + gth) / Gam) (eft : ft = fi + (f0 - fi) * exp ((-Gam) * tim)) :
    deriv (fun tim ↦ (ph * spa + gth) / (ph * (sna + spa) + gth) + (f0 - (ph * spa + gth) / (ph * (sna + spa) + gth)) * exp ((-(ph * (sna + spa) + gth)) * tim)) tim = (-ph) * sna * ft + (ph * spa + gth) * (1 - ft) := by
  subst eft efi eGam
  have hder : HasDerivAt (fun tim ↦ (ph * spa + gth) / (ph * (sna + spa) + gth) + (f0 - (ph * spa + gth) / (ph * (sna + spa) + gth)) * exp ((-(ph * (sna + spa) + gth)) * tim)) _ tim :=
    (((hasDerivAt_id' _).const_mul (-(ph * (sna + spa) + gth))).exp.const_mul (f0 - (ph * spa + gth) / (ph * (sna + spa) + gth))).const_add ((ph * spa + gth) / (ph * (sna + spa) + gth))
  rw [hder.deriv]
  field_simp
  ring

/-- Without thermal emission, multiplying the electron cross section by kf changes the steady fraction of empty levels by the factor kf · (sna + spa) / (kf · sna + spa). -/
theorem empty_fraction_ratio_for_scaled_electron_cross_section (sna spa kf : ℝ) (hsna : 0 < sna) (hspa : 0 < spa) (hkf : 0 < kf) :
    kf * sna / (kf * sna + spa) / (sna / (sna + spa)) = kf * (sna + spa) / (kf * sna + spa) := by
  field_simp

/-- Without thermal emission, the relative change of the steady empty fraction per small relative change of the electron cross section, at fixed spa, equals the steady occupancy spa / (sna + spa). -/
theorem empty_fraction_log_sensitivity_eq_steady_occupancy (sna spa : ℝ) (hsna : 0 < sna) (hspa : 0 < spa) :
    sna * deriv (fun sna ↦ log (sna / (sna + spa))) sna = spa / (sna + spa) := by
  have hder : HasDerivAt (fun sna ↦ log (sna / (sna + spa))) _ sna :=
    ((hasDerivAt_id' _).fun_div ((hasDerivAt_id' _).add_const spa) (by positivity)).log (by positivity)
  rw [hder.deriv]
  field_simp
  ring

end OccupancyOfACarbonLevelIn
